import Mathlib

/-!
# Equilibrium thickness of a fluoride skin on hafnium dioxide

A flat, uniform fluoride skin covers hafnium dioxide in an ideal gas mixture of HF and water vapour. At thickness h its free energy per area is g·h + B·exp(−h/L), apart from a constant. Here g is the free energy of bulk conversion per volume of fluoride, B the surface free energy per area that a thick skin saves, and L the decay length of the surface term. For 0 < g < B/L the minimum lies at the equilibrium thickness L·log(B/(g·L)), with log the natural logarithm.

In terms of the gas, g = (2RT/V)·log(1 + d), and the thickness becomes L·log(A/log(1 + d)), where A = BV/(2RTL). Here d = w/w₀ − 1 is the relative water excess, w the water pressure, w₀ its value at bulk coexistence, V the molar volume of the fluoride, R the gas constant and T the temperature.
-/

open Real

namespace EquilibriumThicknessOfAFluorideSkin

/-- At fixed B and L, the derivative of the equilibrium thickness with respect to the logarithm of g is −L. -/
theorem thickness_slope_in_log_bulk_free_energy (g B L : ℝ) (hg : 0 < g) (hB : 0 < B) (hL : 0 < L) :
    g * deriv (fun g ↦ L * log (B / (g * L))) g = -L := by
  have hder : HasDerivAt (fun g ↦ L * log (B / (g * L))) _ g :=
    (((hasDerivAt_const _ B).fun_div ((hasDerivAt_id' _).mul_const L) (by positivity)).log (by positivity)).const_mul L
  rw [hder.deriv]
  field_simp
  ring

/-- At fixed A, L and w₀, the derivative of the equilibrium thickness with respect to the logarithm of the water pressure is −L/log(1 + d). -/
theorem thickness_slope_in_log_water_pressure (L d A : ℝ) (hL : 0 < L) (hd : 0 < d) (hA : 0 < A) (hne : log (1 + d) ≠ 0) :
    (1 + d) * deriv (fun d ↦ L * log (A / log (1 + d))) d = (-L) / log (1 + d) := by
  have hder : HasDerivAt (fun d ↦ L * log (A / log (1 + d))) _ d :=
    (((hasDerivAt_const _ A).fun_div (((hasDerivAt_id' _).const_add 1).log (by positivity)) hne).log (by positivity)).const_mul L
  rw [hder.deriv]
  field_simp
  ring

/-- At fixed g and B, the derivative of the equilibrium thickness with respect to the decay length L is log(B/(g·L)) − 1. -/
theorem thickness_derivative_in_decay_length (g B L : ℝ) (hg : 0 < g) (hB : 0 < B) (hL : 0 < L) :
    deriv (fun L ↦ L * log (B / (g * L))) L = log (B / (g * L)) - 1 := by
  have hder : HasDerivAt (fun L ↦ L * log (B / (g * L))) _ L :=
    (hasDerivAt_id' _).fun_mul (((hasDerivAt_const _ B).fun_div ((hasDerivAt_id' _).const_mul g) (by positivity)).log (by positivity))
  rw [hder.deriv]
  field_simp
  ring

end EquilibriumThicknessOfAFluorideSkin
